import Mathlib

/-!
# Blocking laws for a membrane clogging at constant pressure

Water carrying colloids is pressed through a membrane at constant pressure difference. As the membrane clogs, the flow Q = dV/dt falls with the filtrate volume V (t is time). One mechanism is assumed to act throughout, following the blocking law d²t/dV² = k(dt/dV)ⁿ, where dt/dV = 1/Q and k is the blocking constant. The exponent n is 2 for complete blocking, 3/2 for standard blocking, 1 for intermediate blocking and 0 for cake filtration.

In the theorems, v is the filtrate volume V, q is the clean flow Q₀ at V = 0, b is the initial relative loss of flow per filtrate volume, β = −(1/Q₀)·dQ/dV at V = 0, and m is the exponent n. All four are taken positive. The flow curves Q(v) are taken as given, and all derivatives are with respect to v.
-/

open Real

namespace BlockingLawsForAMembraneClogging

/-- For the complete-blocking flow Q = q(1 − bv), wherever Q ≠ 0, the derivative of 1/Q with respect to v equals bq(1/Q)². This is the blocking law with n = 2 and k = bq. -/
theorem complete_blocking_flow_satisfies_blocking_law (b v q : ℝ) (hb : 0 < b) (hv : 0 < v) (hq : 0 < q) (hne : q * (1 - b * v) ≠ 0) :
    deriv (fun v ↦ 1 / (q * (1 - b * v))) v = b * q * (1 / (q * (1 - b * v))) ^ 2 := by
  have hder : HasDerivAt (fun v ↦ 1 / (q * (1 - b * v))) _ v :=
    (hasDerivAt_const _ 1).fun_div ((((hasDerivAt_id' _).const_mul b).const_sub 1).const_mul q) hne
  rw [hder.deriv]
  field_simp
  ring

/-- For the intermediate-blocking flow Q = q·exp(−bv), the derivative of 1/Q with respect to v equals b/Q. This is the blocking law with n = 1 and k = b. -/
theorem intermediate_blocking_flow_satisfies_blocking_law (b v q : ℝ) (hb : 0 < b) (hv : 0 < v) (hq : 0 < q) :
    deriv (fun v ↦ exp (b * v) / q) v = b * exp (b * v) / q := by
  have hder : HasDerivAt (fun v ↦ exp (b * v) / q) _ v :=
    ((hasDerivAt_id' _).const_mul b).exp.div_const q
  rw [hder.deriv]
  ring

/-- For the cake-filtration flow Q = q/(1 + bv), the derivative of 1/Q with respect to v is the constant b/q. This is the blocking law with n = 0 and k = b/q. -/
theorem cake_filtration_flow_satisfies_blocking_law (b v q : ℝ) (hb : 0 < b) (hv : 0 < v) (hq : 0 < q) :
    deriv (fun v ↦ (1 + b * v) / q) v = b / q := by
  have hder : HasDerivAt (fun v ↦ (1 + b * v) / q) _ v :=
    (((hasDerivAt_id' _).const_mul b).const_add 1).div_const q
  rw [hder.deriv]
  ring

/-- For a positive exponent m ≠ 1, the derivative of ln[1 + (1 − m)bv]/(1 − m) with respect to v is b/[1 + (1 − m)bv] wherever the bracket is nonzero. Where the bracket is positive, the differentiated function is ln(q/Q) for the flow Q = q[1 + (1 − m)bv]^(−1/(1 − m)). -/
theorem deriv_log_clean_to_current_flow_ratio (b v m : ℝ) (hb : 0 < b) (hv : 0 < v) (hm : 0 < m) (hne : 1 - m ≠ 0)
    (hne1 : 1 + (1 - m) * b * v ≠ 0) :
    deriv (fun v ↦ log (1 + (1 - m) * b * v) / (1 - m)) v = b / (1 + (1 - m) * b * v) := by
  have hder : HasDerivAt (fun v ↦ log (1 + (1 - m) * b * v) / (1 - m)) _ v :=
    ((((hasDerivAt_id' _).const_mul ((1 - m) * b)).const_add 1).log hne1).div_const (1 - m)
  rw [hder.deriv]
  field_simp

end BlockingLawsForAMembraneClogging
